import Mathlib

/-!
# Excess photocurrent noise of chaotic light: the sum over equally filled modes and the slope of the logarithm of the thermal occupation

Chaotic light falls on a photodetector, and its modes are independent circular Gaussian fields. Their intensity covariances add, so each contributes to the excess noise in proportion to the square of its share of the mean photocurrent, when all have the same spectrum.

In the first theorem, q is the number of equally filled spatial modes and P is the degree of polarisation. The two polarisation components of each spatial mode carry the shares (1 + P)/(2q) and (1 − P)/(2q).

In the second theorem, x = hν/(k_B T), with h Planck's constant, ν the optical frequency, k_B Boltzmann's constant and T the temperature of a grey source. The thermal occupation is b(x) = 1/(exp(x) − 1), and log is the natural logarithm. The slope of log b is used to bound the frequency dependence of the excess noise.
-/

open Real

namespace ExcessPhotocurrentNoiseOfChaoticLight

/-- For positive q and P, the squares of the two polarisation shares (1 + P)/(2q) and (1 − P)/(2q), added and multiplied by the number q of spatial modes, give (1 + P²)/(2q). -/
theorem sum_of_squared_shares_over_equally_filled_modes (q P : ℝ) (hq : 0 < q) (hP : 0 < P) :
    q * (((1 + P) / (2 * q)) ^ 2 + ((1 - P) / (2 * q)) ^ 2) = (1 + P ^ 2) / (2 * q) := by
  field_simp
  ring

/-- For x > 0, the derivative with respect to x of the logarithm of the thermal occupation 1/(exp(x) − 1) equals −1/(1 − exp(−x)). -/
theorem derivative_of_log_thermal_occupation (x : ℝ) (hx : 0 < x) (hne : exp x - 1 ≠ 0) (hne1 : 1 - exp (-x) ≠ 0) :
    deriv (fun x ↦ log (1 / (exp x - 1))) x = (-1) / (1 - exp (-x)) := by
  have hder : HasDerivAt (fun x ↦ log (1 / (exp x - 1))) _ x :=
    ((hasDerivAt_const _ 1).fun_div ((hasDerivAt_id' _).exp.sub_const 1) hne).log (by positivity)
  rw [hder.deriv]
  simp only [Real.exp_add, Real.exp_sub, Real.exp_neg]
  field_simp
  ring

end ExcessPhotocurrentNoiseOfChaoticLight
